import Mathlib

/-!
# Kramers–Heisenberg scattering: cross-section prefactor and frequency identities

A photon of angular frequency w scatters from an atom, which goes from state i to state f; a photon of angular frequency v leaves. The premises are the electric dipole approximation, lowest order in the field and no resonance. Here hb is ħ, e0 is ε₀, cc is the speed of light and Vq is the quantisation volume. The squared second-order matrix element is w·v·|S|²/(4·e0²·Vq²), where S sums products of dipole matrix elements over intermediate states n, with denominators a − w and a + v. The symbol a is the transition frequency (E_n − E_i)/ħ, taken positive. By energy conservation, a − w + v equals (E_n − E_f)/ħ. The product a·(a − w + v) arises when momentum matrix elements are replaced by position matrix elements, in comparing the p·A plus A² form of the cross section with the dipole form.
-/

open Real

namespace KramersHeisenbergScatteringCrossSectionPrefactor

/-- With the common factor |S|² left out, the golden-rule rate per solid angle, formed from the squared matrix element and the photon state density, divided by the incident flux cc/Vq equals the cross-section prefactor w·v³/((4π·e0)²·hb²·cc⁴). -/
theorem golden_rule_rate_over_flux_eq_dipole_prefactor (w v hb e0 Vq cc : ℝ) (hw : 0 < w) (hv : 0 < v) (hhb : 0 < hb) (he0 : 0 < e0)
    (hVq : 0 < Vq) (hcc : 0 < cc) :
    2 * π / hb ^ 2 * (w * v / (4 * e0 ^ 2 * Vq ^ 2)) * Vq * v ^ 2 / (8 * π ^ 3 * cc ^ 3) / (cc / Vq) = w * v ^ 3 / ((4 * π * e0) ^ 2 * hb ^ 2 * cc ^ 4) := by
  field_simp
  ring

/-- For a ≠ w, the product of transition frequencies a·(a − w + v) divided by the absorption-first denominator a − w equals a + v plus the remainder w·v/(a − w). -/
theorem frequency_product_over_absorption_first_denominator (w v a : ℝ) (hw : 0 < w) (hv : 0 < v) (ha : 0 < a) (hne : a - w ≠ 0) :
    a * (a - w + v) / (a - w) = a + v + w * v / (a - w) := by
  field_simp
  ring

/-- The product of transition frequencies a·(a − w + v) divided by the emission-first denominator a + v equals a − w plus the remainder w·v/(a + v). -/
theorem frequency_product_over_emission_first_denominator (w v a : ℝ) (hw : 0 < w) (hv : 0 < v) (ha : 0 < a) :
    a * (a - w + v) / (a + v) = a - w + w * v / (a + v) := by
  field_simp
  ring

end KramersHeisenbergScatteringCrossSectionPrefactor
